import Mathlib

/-!
# Bounds on the second-order energy and the static polarisability

A perturbation V acts on a non-degenerate ground state |0⟩ (atomic units). Excited states |n⟩ have excitation energies o1, o2, o3 and weights w1, w2, w3, given by |⟨n|V|0⟩|². The second-order energy is −Σ(weight/energy). The moments are m0 = Σ(weight) and m1 = Σ(weight·energy). For the trial first-order correction cc·(V−⟨V⟩)|0⟩, with cc real, the Hylleraas functional equals cc²·m1 + 2·cc·m0.

The example is two non-interacting electrons (N=2) in an isotropic harmonic well of angular frequency s, centred at the origin. A uniform electric field q points along z; x and y are the two electrons' z-coordinates. Without field, their summed position vector R has ground-state mean square ⟨R²⟩=3/s, and the lowest dipole-allowed excitation energy is ω₁=s. This system's polarisability has the Kirkwood lower bound 4⟨R²⟩²/(9N) and the gap upper bound 2⟨R²⟩/(3ω₁).
-/

open Real

namespace BoundsOnTheSecondOrderEnergy

/-- For two excited levels with positive weights and excitation energies, the magnitude of the second-order energy minus m0²/m1 equals the sum over the levels of (weight/energy)·(energy/mean − 1)², where mean = m1/m0 is the weighted mean excitation energy. -/
theorem lower_bound_shortfall_two_levels (w1 w2 o1 o2 : ℝ) (hw1 : 0 < w1) (hw2 : 0 < w2) (ho1 : 0 < o1) (ho2 : 0 < o2) :
    w1 / o1 + w2 / o2 - (w1 + w2) ^ 2 / (w1 * o1 + w2 * o2) = w1 / o1 * (o1 * (w1 + w2) / (w1 * o1 + w2 * o2) - 1) ^ 2 + w2 / o2 * (o2 * (w1 + w2) / (w1 * o1 + w2 * o2) - 1) ^ 2 := by
  field_simp
  ring

/-- For positive moments m0 and m1, the derivative of the Hylleraas functional cc²·m1 + 2·cc·m0 with respect to cc vanishes at cc = −m0/m1. -/
theorem hylleraas_functional_stationary_point (m0 m1 : ℝ) (hm0 : 0 < m0) (hm1 : 0 < m1) :
    deriv (fun cc ↦ cc ^ 2 * m1 + 2 * cc * m0) ((-m0) / m1) = 0 := by
  have hder : HasDerivAt (fun cc ↦ cc ^ 2 * m1 + 2 * cc * m0) _ ((-m0) / m1) :=
    (((hasDerivAt_id' _).fun_pow 2).mul_const m1).fun_add (((hasDerivAt_id' _).const_mul 2).mul_const m0)
  rw [hder.deriv]
  grind

/-- For positive moments m0 and m1, the Hylleraas functional takes the value −m0²/m1 at cc = −m0/m1. -/
theorem hylleraas_functional_value_at_stationary_point (m0 m1 : ℝ) (hm0 : 0 < m0) (hm1 : 0 < m1) :
    ((-m0) / m1) ^ 2 * m1 + 2 * ((-m0) / m1) * m0 = (-m0 ^ 2) / m1 := by
  field_simp
  ring

/-- For three excited levels with positive weights and excitation energies, m0/o1 minus the magnitude of the second-order energy equals the sum over the second and third levels of (weight/energy)·(energy − o1)/o1. -/
theorem gap_bound_excess_three_levels (w1 w2 w3 o1 o2 o3 : ℝ) (hw1 : 0 < w1) (hw2 : 0 < w2) (hw3 : 0 < w3) (ho1 : 0 < o1)
    (ho2 : 0 < o2) (ho3 : 0 < o3) :
    (w1 + w2 + w3) / o1 - (w1 / o1 + w2 / o2 + w3 / o3) = w2 / o2 * (o2 - o1) / o1 + w3 / o3 * (o3 - o1) / o1 := by
  field_simp
  ring

/-- For positive s, x, y and q, the potential energy along z of the two electrons in the well and the field equals that of the same well with its centre moved to −q/s², plus the constant −½·(2/s²)·q². -/
theorem oscillator_potential_in_field_completed_square (s x y q : ℝ) (hs : 0 < s) (hx : 0 < x) (hy : 0 < y) (hq : 0 < q) :
    s ^ 2 * (x ^ 2 + y ^ 2) / 2 + q * (x + y) = s ^ 2 * ((x + q / s ^ 2) ^ 2 + (y + q / s ^ 2) ^ 2) / 2 - 2 / s ^ 2 * q ^ 2 / 2 := by
  field_simp
  ring

/-- With the oscillator values ⟨R²⟩ = 3/s and N = 2, the Kirkwood expression 4⟨R²⟩²/(9N) equals 2/s². -/
theorem kirkwood_bound_value_for_oscillator (s : ℝ) (hs : 0 < s) :
    4 * (3 / s) ^ 2 / (9 * 2) = 2 / s ^ 2 := by
  ring

/-- With the oscillator values ⟨R²⟩ = 3/s and ω₁ = s, the gap expression 2⟨R²⟩/(3ω₁) equals 2/s². -/
theorem gap_bound_value_for_oscillator (s : ℝ) (hs : 0 < s) :
    2 * (3 / s) / (3 * s) = 2 / s ^ 2 := by
  ring

end BoundsOnTheSecondOrderEnergy
